import Mathlib

/-!
# Electron counts and the stoichiometric point of fuel–oxidiser mixtures

A gas consists of a fuel and an oxidiser, with fixed end products in which all nitrogen becomes N₂. One fuel molecule gives vf electrons on full oxidation, and one oxidiser molecule takes vo electrons. The mole fraction of fuel is x, and its stoichiometric value is xgen = vo/(vo + vf).

In the second theorem the fuel is H₂, which gives 2 electrons per molecule and ends as HF. The oxidiser is NF₃, of which a fraction w has been split beforehand by 2 NF₃ → N₂ + 3 F₂, with all released fluorine present as F₂. The mean number of electrons taken per oxidiser molecule, counting NF₃ and F₂ but not N₂, is vmix.
-/

open Real

namespace ElectronCountsAndTheStoichiometricPoint

/-- Per mole of mixture, the moles of electrons the fuel can give minus those the oxidiser can take equal (vf + vo) times the deviation of the fuel fraction from its stoichiometric value. -/
theorem electron_surplus_eq_sum_mul_deviation_from_stoich (vf vo x xgen : ℝ) (hvf : 0 < vf) (hvo : 0 < vo) (hx : 0 < x)
    (exgen : xgen = vo / (vo + vf)) :
    x * vf - (1 - x) * vo = (vf + vo) * (x - xgen) := by
  subst exgen
  field_simp
  ring

/-- For hydrogen in partly split NF₃, the stoichiometric mole fraction vmix/(vmix + 2) of H₂ among H₂, NF₃ and F₂ equals 3/(5 + w). -/
theorem stoich_hydrogen_fraction_in_split_nf3 (w vmix : ℝ) (hw : 0 < w) (hne : 1 - w + 3 * w / 2 ≠ 0) (hne1 : vmix + 2 ≠ 0)
    (evmix : vmix = (3 * (1 - w) + 2 * (3 * w / 2)) / (1 - w + 3 * w / 2)) :
    vmix / (vmix + 2) = 3 / (5 + w) := by
  subst evmix
  grind

end ElectronCountsAndTheStoichiometricPoint
